import Mathlib

/-!
# Correction terms in Laplace's method: an endpoint minimum and a hindered rotor

Laplace's method expands ∫ g(x) exp(−Nh(x)) dx for large N, where g and h are smooth and h has a single minimum.

For a minimum at the left endpoint a with positive slope, substituting t = h(x) − h(a) gives the amplitude g/h′. Here y = x − a, g0 = g(a), g1 = g′(a), h1 = h′(a) and h2 = h″(a); primes denote x-derivatives.

An interior minimum occurs for a classical hindered rotor with constant moment of inertia, torsion angle φ and potential V₃sin²(3φ/2). Here n = N = V₃/(kT) is the barrier over the thermal energy. With u = (2/3)sin(3φ/2), the ratio of hindered to free rotor partition functions becomes an integral with Gaussian weight exp(−λu²/2), λ = 9n/2, and amplitude (1 − 9u²/4)^(−1/2). The amplitude's u⁴ coefficient is (3/8)(9/4)², and the normalized Gaussian's fourth moment is 3/λ².
-/

open Real

namespace CorrectionTermsInLaplaceSMethod

/-- For positive g0, h1 and h2, take the endpoint amplitude g/h′ with numerator and denominator linearized, (g0 + g1·y)/(h1 + h2·y). Its y-derivative at y = 0, divided by h1, equals g1/h1² − g0·h2/h1³. -/
theorem endpoint_linearized_amplitude_slope (g0 h1 h2 g1 : ℝ) (hg0 : 0 < g0) (hh1 : 0 < h1) (hh2 : 0 < h2) (hne : h1 + h2 * 0 ≠ 0) :
    deriv (fun y ↦ (g0 + g1 * y) / (h1 + h2 * y)) 0 / h1 = g1 / h1 ^ 2 - g0 * h2 / h1 ^ 3 := by
  have hder : HasDerivAt (fun y ↦ (g0 + g1 * y) / (h1 + h2 * y)) _ 0 :=
    (((hasDerivAt_id' _).const_mul g1).const_add g0).fun_div (((hasDerivAt_id' _).const_mul h2).const_add h1) (by positivity)
  rw [hder.deriv]
  field_simp
  ring

/-- For n > 0, the hindered rotor's u⁴ amplitude coefficient (3/8)(9/4)², multiplied by the Gaussian fourth moment 3/λ² with λ = 9n/2, equals 9/(32n²). -/
theorem rotor_quartic_coefficient_times_fourth_moment (n : ℝ) (hn : 0 < n) :
    3 / 8 * (9 / 4) ^ 2 * 3 / (9 * n / 2) ^ 2 = 9 / (32 * n ^ 2) := by
  ring

end CorrectionTermsInLaplaceSMethod
